import Mathlib

/-!
# Peak Collected Fraction and Absorption Slope for a Buried Silicon Layer

Monochromatic light enters silicon and is absorbed with a coefficient that does not depend on depth or intensity; no light returns from below. Each absorbed photon creates one electron–hole pair, and a buried layer collects exactly the pairs created between its upper and lower boundaries. The peak collected fraction is the largest fraction of entering photons collected as the absorption coefficient varies at fixed depths. Its logarithm is log t − (1 + t) · log(1 + t) / t, where t is the layer's thickness divided by the depth of its upper boundary.

For the wavelength dependence, the absorption coefficient is modelled as a constant prefactor times (k/lam − g0)². Here lam is the vacuum wavelength, k is Planck's constant times the speed of light, k/lam is the photon energy, and g0 is the gap energy.
-/

open Real

namespace PeakCollectedFractionAndAbsorptionSlope

/-- The derivative of the logarithm of the peak collected fraction with respect to the thickness-to-depth ratio t is log(1 + t) / t². -/
theorem deriv_log_peak_fraction_wrt_thickness_ratio (t : ℝ) (ht : 0 < t) :
    deriv (fun t ↦ log t - (1 + t) * log (1 + t) / t) t = log (1 + t) / t ^ 2 := by
  have hder : HasDerivAt (fun t ↦ log t - (1 + t) * log (1 + t) / t) _ t :=
    ((hasDerivAt_id' _).log (by positivity)).fun_sub ((((hasDerivAt_id' _).const_add 1).fun_mul (((hasDerivAt_id' _).const_add 1).log (by positivity))).fun_div (hasDerivAt_id' _) (by positivity))
  rw [hder.deriv]
  field_simp
  ring

/-- In the model absorption law, the negative logarithmic slope of the absorption coefficient with respect to wavelength equals twice the photon energy divided by the difference between photon energy and gap energy, provided this difference is not zero. -/
theorem neg_log_slope_of_absorption_wrt_wavelength (lam k g0 : ℝ) (hlam : 0 < lam) (hk : 0 < k) (hg0 : 0 < g0) (hne : k / lam - g0 ≠ 0) :
    (-lam) * deriv (fun lam ↦ log ((k / lam - g0) ^ 2)) lam = 2 * (k / lam) / (k / lam - g0) := by
  have hder : HasDerivAt (fun lam ↦ log ((k / lam - g0) ^ 2)) _ lam :=
    ((((hasDerivAt_const _ k).fun_div (hasDerivAt_id' _) (by positivity)).sub_const g0).fun_pow 2).log (by positivity)
  rw [hder.deriv]
  grind

end PeakCollectedFractionAndAbsorptionSlope
